import Mathlib

/-!
# Dissociation probability from repeated passages through a singlet–triplet crossing

The spin-forbidden dissociation CO₂ → CO + O(³P) is modelled by a bound singlet surface that crosses a dissociative triplet surface along a seam. Motion across the seam is classical. The singlet reflects it outside the seam, the triplet reflects it inside, and a molecule leaving outward on the triplet dissociates. The symbol pp is the Landau–Zener probability of changing spin state in one passage; the theorems assume pp > 0. Successive passages combine as probabilities.

Let Y be the probability of eventual dissociation for a molecule that has just passed outward and stayed on the singlet. On returning, it falls back into the well or, with probability pp, changes to the triplet. After reflection it then escapes with probability 1 − pp or resumes its initial state with probability pp. Hence Y = pp·(1 − pp + pp·Y).
-/

open Real

namespace DissociationProbabilityFromRepeatedPassagesThrough

/-- The value Y = pp/(1 + pp) satisfies the recursion Y = pp·(1 − pp + pp·Y) for the probability of eventual dissociation after an outward passage that stays on the singlet. -/
theorem later_dissociation_probability_satisfies_recursion (pp : ℝ) (hpp : 0 < pp) :
    pp * (1 - pp + pp * pp / (1 + pp)) = pp / (1 + pp) := by
  field_simp
  ring

/-- With Y = pp/(1 + pp), the probability pp of dissociating at the first outward passage and the probability (1 − pp)·Y of dissociating later add up to 2·pp/(1 + pp) for each arrival from the well. -/
theorem dissociation_probability_per_arrival_closed_form (pp : ℝ) (hpp : 0 < pp) :
    pp + (1 - pp) * pp / (1 + pp) = 2 * pp / (1 + pp) := by
  field_simp
  ring

end DissociationProbabilityFromRepeatedPassagesThrough
